import Mathlib

/-!
# Thermal runaway in a threshold switch: identities for the reduced heat balance

A threshold switch at constant voltage V has a single temperature T, thermal time τ, thermal resistance R to surroundings at T₀, and Arrhenius conductance G₀·exp[(Eₐ/k)(1/T₀−1/T)], with activation energy Eₐ and Boltzmann's constant k. Define Tₛ = kT₀²/Eₐ, the reduced temperature rise θ = (T−T₀)/Tₛ, the activation parameter β = kT₀/Eₐ and the power factor δ = RG₀V²/Tₛ. Joule heating and linear cooling give τ·dθ/dt = δ·exp[θ/(1+βθ)] − θ. The exponential law replaces the exponent by θ; its critical point is θ = 1, δ = 1/e, at voltage V_c.

In the theorems, x is θ and u is θ−1. Alongside x, p is β. Alongside u, p is the overdrive ε = V²/V_c² − 1, so that δ = (1+ε)/e. Derivatives are taken with respect to x or u.
-/

open Real

namespace ThermalRunawayInAThresholdSwitch

/-- For positive θ and β, the Arrhenius exponent (1/β)(1 − 1/(1+βθ)) equals θ/(1+βθ). -/
theorem arrhenius_exponent_in_reduced_temperature (x p : ℝ) (hx : 0 < x) (hp : 0 < p) :
    1 / p * (1 - 1 / (1 + p * x)) = x / (1 + p * x) := by
  field_simp
  ring

/-- Under the exponential law, the steady-state power factor θ·exp(−θ) has derivative (1−θ)·exp(−θ) with respect to θ, for θ > 0. -/
theorem deriv_steady_power_factor_exponential_law (x : ℝ) (hx : 0 < x) :
    deriv (fun x ↦ x * exp (-x)) x = (1 - x) * exp (-x) := by
  have hder : HasDerivAt (fun x ↦ x * exp (-x)) _ x :=
    (hasDerivAt_id' _).fun_mul (hasDerivAt_id' _).fun_neg.exp
  rw [hder.deriv]
  ring

/-- Under the exponential law with overdrive ε > 0, the reduced net heating rate δ·exp(θ) − θ, at δ = (1+ε)/e and θ = 1+u, factors as exp(u)·[ε + 1 − (1+u)·exp(−u)]. -/
theorem net_heating_rate_factorization (p u : ℝ) (hp : 0 < p) :
    (1 + p) * exp (-1) * exp (1 + u) - (1 + u) = exp u * (p + 1 - (1 + u) * exp (-u)) := by
  simp only [Real.exp_add, Real.exp_sub, Real.exp_neg]
  field_simp
  ring

/-- The part 1 − (1+u)·exp(−u) of the bracket in the factored heating rate has derivative u·exp(−u) with respect to u. -/
theorem deriv_overdrive_independent_part_of_rate_factor (u : ℝ) :
    deriv (fun u ↦ 1 - (1 + u) * exp (-u)) u = u * exp (-u) := by
  have hder : HasDerivAt (fun u ↦ 1 - (1 + u) * exp (-u)) _ u :=
    (((hasDerivAt_id' _).const_add 1).fun_mul (hasDerivAt_id' _).fun_neg.exp).const_sub 1
  rw [hder.deriv]
  ring

/-- Under the Arrhenius law, the logarithm of the steady-state power factor, ln θ − θ/(1+βθ), has derivative 1/θ − 1/(1+βθ)² with respect to θ, for positive θ and β. -/
theorem deriv_log_steady_power_factor_arrhenius_law (x p : ℝ) (hx : 0 < x) (hp : 0 < p) :
    deriv (fun x ↦ log x - x / (1 + p * x)) x = 1 / x - 1 / (1 + p * x) ^ 2 := by
  have hder : HasDerivAt (fun x ↦ log x - x / (1 + p * x)) _ x :=
    ((hasDerivAt_id' _).log (by positivity)).fun_sub ((hasDerivAt_id' _).fun_div (((hasDerivAt_id' _).const_mul p).const_add 1) (by positivity))
  rw [hder.deriv]
  ring

end ThermalRunawayInAThresholdSwitch
